import Mathlib

/-!
# Cancellation of first-order loading between growth and etching

On a masked wafer, deposition and etching compete in the open windows. The net growth rate is assumed to depend on the open fraction x of the wafer as G(x) = A/(1 + u·x) − B/(1 + v·x). Here A and B are the amplitudes of deposition and etching, and u and v are their respective loading constants. All four are positive and independent of x. Gs denotes G(x) for a general etching amplitude B. Gc denotes G(x) under the cancellation condition u·A = v·B, that is, with B replaced by u·A/v. The value G(0) is the unloaded rate, which the formula gives at zero open fraction. The theorems are algebra and calculus steps that follow from this assumed rate law.
-/

open Real

namespace CancellationOfFirstOrderLoadingBetween

/-- At a positive open fraction x, the net growth rate differs from the unloaded rate A − B by x times the bracket v·B/(1 + v·x) − u·A/(1 + u·x). -/
theorem net_rate_change_factors_out_open_fraction (x u v A B Gs : ℝ) (hx : 0 < x) (hu : 0 < u) (hv : 0 < v) (hA : 0 < A) (hB : 0 < B)
    (eGs : Gs = A / (1 + u * x) - B / (1 + v * x)) :
    Gs - (A - B) = x * (v * B / (1 + v * x) - u * A / (1 + u * x)) := by
  subst eGs
  field_simp
  ring

/-- The derivative of the net growth rate with respect to the open fraction, taken at x = 0, is v·B − u·A. -/
theorem net_rate_slope_at_zero_open_fraction (u v A B : ℝ) (hu : 0 < u) (hv : 0 < v) (hA : 0 < A) (hB : 0 < B) (hne : 1 + u * 0 ≠ 0)
    (hne1 : 1 + v * 0 ≠ 0) :
    deriv (fun x ↦ A / (1 + u * x) - B / (1 + v * x)) 0 = v * B - u * A := by
  have hder : HasDerivAt (fun x ↦ A / (1 + u * x) - B / (1 + v * x)) _ 0 :=
    ((hasDerivAt_const _ A).fun_div (((hasDerivAt_id' _).const_mul u).const_add 1) (by positivity)).fun_sub ((hasDerivAt_const _ B).fun_div (((hasDerivAt_id' _).const_mul v).const_add 1) (by positivity))
  rw [hder.deriv]
  ring

/-- Under the cancellation condition B = u·A/v, the net growth rate at a positive open fraction x differs from the unloaded rate by exactly u·A·(u − v)·x²/((1 + u·x)(1 + v·x)). -/
theorem residual_rate_change_under_cancellation (x u v A Gc : ℝ) (hx : 0 < x) (hu : 0 < u) (hv : 0 < v) (hA : 0 < A)
    (hne : 1 + u * 0 ≠ 0) (hne1 : 1 + v * 0 ≠ 0)
    (eGc : Gc = A / (1 + u * x) - u * A / v / (1 + v * x)) :
    Gc - (A / (1 + u * 0) - u * A / v / (1 + v * 0)) = u * A * (u - v) * x ^ 2 / ((1 + u * x) * (1 + v * x)) := by
  subst eGc
  field_simp
  ring

/-- Under the cancellation condition B = u·A/v, the net growth rate at zero open fraction equals A·(v − u)/v. -/
theorem unloaded_rate_under_cancellation (u v A : ℝ) (hu : 0 < u) (hv : 0 < v) (hA : 0 < A) (hne : 1 + u * 0 ≠ 0)
    (hne1 : 1 + v * 0 ≠ 0) :
    A / (1 + u * 0) - u * A / v / (1 + v * 0) = A * (v - u) / v := by
  field_simp
  ring

end CancellationOfFirstOrderLoadingBetween
